import Mathlib

/-!
# Misfit interface between two thick crystals: shear stress law and dislocation energy prefactor

Two thick crystals, such as Cu on Ni, are modelled as linear isotropic solids in plane strain. Their atomic spacings a > b along the interface differ, and a periodic array of edge dislocations takes up the misfit. Here d = 2ab/(a + b) is the mean spacing, U is the disregistry (the offset of one crystal from a position of register), and m is the interface modulus. The interface energy per area is assumed to be V = (m·d/(4π²))·[1 − cos(2πU/d)], and the shear stress is dV/dU.

At small misfit, the energy per length of one dislocation has the prefactor L·d²/(2π), where 1/L is the sum over both crystals of (1 − Poisson ratio)/(shear modulus). If both crystals have the same shear modulus G and Poisson ratio nu, then 1/L = 2(1 − nu)/G.
-/

open Real

namespace MisfitInterfaceBetweenTwoThickCrystals

/-- For positive U, m and d, the derivative of the interface energy per area (m·d/(4π²))·[1 − cos(2πU/d)] with respect to the disregistry U is the shear stress (m/(2π))·sin(2πU/d). -/
theorem interface_shear_stress_is_sinusoidal (U m d : ℝ) (hU : 0 < U) (hm : 0 < m) (hd : 0 < d) :
    deriv (fun U ↦ m * d / (4 * π ^ 2) * (1 - cos (2 * π * U / d))) U = m / (2 * π) * sin (2 * π * U / d) := by
  have hder : HasDerivAt (fun U ↦ m * d / (4 * π ^ 2) * (1 - cos (2 * π * U / d))) _ U :=
    ((((hasDerivAt_id' _).const_mul (2 * π)).div_const d).cos.const_sub 1).const_mul (m * d / (4 * π ^ 2))
  rw [hder.deriv]
  field_simp
  ring

/-- For positive G, d and nu with nu ≠ 1, the prefactor L·d²/(2π) with 1/L = 2(1 − nu)/G equals G·d²/(4π(1 − nu)), the energy prefactor of an edge dislocation with Burgers vector d. -/
theorem dislocation_energy_prefactor_for_equal_elastic_constants (G d nu : ℝ) (hG : 0 < G) (hd : 0 < d) (hnu : 0 < nu) (hne : 2 * (1 - nu) / G ≠ 0)
    (hne1 : 4 * π * (1 - nu) ≠ 0) :
    d ^ 2 / (2 * π) / (2 * (1 - nu) / G) = G * d ^ 2 / (4 * π * (1 - nu)) := by
  field_simp
  ring

end MisfitInterfaceBetweenTwoThickCrystals
